import Mathlib

/-!
# Charge-free tilts and strain anisotropy in a magnetic film

A magnetic film of thickness th is magnetized in its plane along an applied field H. The axis x lies in the plane across the field, and z is the normal, measured from mid-film. A small tilt adds the components m_x ∝ (π/th) sin(πz/th) sin(kx) and m_z ∝ k cos(πz/th) cos(kx), with the same factor. Its wavenumbers are k along x and q along z.

The energy densities are Af|∇m|² for exchange and −Kf·m_z² for anisotropy. With saturation magnetization M_s, the reduced field is hr = μ₀M_sH/(2Kf).

For the strain anisotropy, a cubic (001) film is stretched by e1 along both in-plane cube axes, without shear and with no stress along the normal. C1 and C2 are the elastic constants C₁₁ and C₁₂, and la is the magnetostriction constant λ₁₀₀, here taken positive.
-/

open Real

namespace ChargeFreeTiltsAndStrainAnisotropy

/-- The x-derivative of the tilt's m_x and the z-derivative of its m_z add to zero. The tilt therefore carries no volume magnetic charge. -/
theorem tilt_mode_divergence_eq_zero (x z k th : ℝ) (hk : 0 < k) (hth : 0 < th) :
    deriv (fun x ↦ π / th * sin (π * z / th) * sin (k * x)) x + deriv (fun z ↦ k * cos (π * z / th) * cos (k * x)) z = 0 := by
  have hder1 : HasDerivAt (fun x ↦ π / th * sin (π * z / th) * sin (k * x)) _ x :=
    ((hasDerivAt_id' _).const_mul k).sin.const_mul (π / th * sin (π * z / th))
  have hder2 : HasDerivAt (fun z ↦ k * cos (π * z / th) * cos (k * x)) _ z :=
    ((((hasDerivAt_id' _).const_mul π).div_const th).cos.const_mul k).mul_const (cos (k * x))
  rw [hder1.deriv, hder2.deriv]
  ring

/-- The energy coefficient of a charge-free tilt, with its exchange, field and anisotropy parts, equals Af times a square plus two terms that do not depend on k. -/
theorem tilt_energy_complete_square (k q Af Kf hr : ℝ) (hk : 0 < k) (hq : 0 < q) (hAf : 0 < Af) (hKf : 0 < Kf) (hhr : 0 < hr) :
    Af * (q ^ 2 + k ^ 2) ^ 2 + Kf * hr * q ^ 2 - Kf * (1 - hr) * k ^ 2 = Af * (k ^ 2 + q ^ 2 - Kf * (1 - hr) / (2 * Af)) ^ 2 + Kf * q ^ 2 - Kf ^ 2 * (1 - hr) ^ 2 / (4 * Af) := by
  field_simp
  ring

/-- The magnetoelastic energy density for in-plane magnetization minus that for magnetization along the normal equals −3/2 times λ₁₀₀ times the in-plane stress. -/
theorem magnetoelastic_anisotropy_eq_stress_form (C1 C2 e1 la : ℝ) (hC1 : 0 < C1) (hC2 : 0 < C2) (he1 : 0 < e1) (hla : 0 < la) :
    (-3) / 2 * la * (C1 - C2) * (e1 + 2 * C2 * e1 / C1) = (-3) / 2 * la * (C1 + C2 - 2 * C2 ^ 2 / C1) * e1 := by
  field_simp
  ring

end ChargeFreeTiltsAndStrainAnisotropy
